import Mathlib

/-!
# Development time of a photoresist with a surface-inhibited layer

A planar development front enters a resist at depth z = 0 at time zero. Its speed is assumed to be Rb[1 − (1 − r)exp(−z/d)], where Rb is the bulk rate, r the ratio of surface rate to bulk rate, and d the inhibition depth. Integrating the reciprocal speed gives the arrival time at depth z,
Tz = z/Rb + (d/Rb) ln{[1 − (1 − r)exp(−z/d)]/r}.
This splits as z/Rb + Dz − g(z), where Dz = (d/Rb) ln(1/r) is the delay of a thick film (independent of z) and g(z) = −(d/Rb) ln[1 − (1 − r)exp(−z/d)] is the gap.

Given a gap g₁ measured at a shallow depth z₁, set a = g₁/Dz and b = z₁/(Rb·Dz). Then x = ln(1/r) solves f(x) = 0, where
f(x) = exp(−ax) + exp(−bx) − exp[−(1 + b)x] − 1.
-/

open Real

namespace DevelopmentTimeOfAPhotoresistWith

/-- For positive d, Rb and r, the arrival-time formula gives zero at the surface z = 0. The identity is written with d added to both sides. -/
theorem arrival_time_zero_at_surface (d Rb r : ℝ) (hd : 0 < d) (hRb : 0 < Rb) (hr : 0 < r) :
    0 / Rb + d / Rb * log ((1 - (1 - r) * exp ((-0) / d)) / r) + d = d := by
  norm_num

/-- For positive d, Rb and r, the gap at the surface, g(0), equals the delay Dz = (d/Rb) ln(1/r). -/
theorem gap_at_surface_eq_delay (d Rb r Dz : ℝ) (hd : 0 < d) (hRb : 0 < Rb) (hr : 0 < r)
    (eDz : Dz = d / Rb * log (1 / r)) :
    (-d) / Rb * log (1 - (1 - r) * exp ((-0) / d)) = Dz := by
  subst eDz
  simp
  ring

/-- For positive z, d, Rb and r, the bulk rate Rb times the derivative of the arrival time with respect to Rb, at fixed z, d and r, equals −Tz. -/
theorem arrival_time_sensitivity_to_bulk_rate (z d Rb r Tz : ℝ) (hz : 0 < z) (hd : 0 < d) (hRb : 0 < Rb) (hr : 0 < r)
    (eTz : Tz = z / Rb + d / Rb * log ((1 - (1 - r) * exp ((-z) / d)) / r)) :
    Rb * deriv (fun Rb ↦ z / Rb + d / Rb * log ((1 - (1 - r) * exp ((-z) / d)) / r)) Rb = -Tz := by
  subst eTz
  have hder : HasDerivAt (fun Rb ↦ z / Rb + d / Rb * log ((1 - (1 - r) * exp ((-z) / d)) / r)) _ Rb :=
    ((hasDerivAt_const _ z).fun_div (hasDerivAt_id' _) (by positivity)).fun_add (((hasDerivAt_const _ d).fun_div (hasDerivAt_id' _) (by positivity)).mul_const (log ((1 - (1 - r) * exp ((-z) / d)) / r)))
  rw [hder.deriv]
  field_simp
  ring

/-- For positive a and b, the function f(x) = exp(−ax) + exp(−bx) − exp[−(1 + b)x] − 1 has derivative 1 − a with respect to x at x = 0. -/
theorem gap_equation_slope_at_zero (a b : ℝ) (ha : 0 < a) (hb : 0 < b) :
    deriv (fun x ↦ exp ((-a) * x) + exp ((-b) * x) - exp ((-(1 + b)) * x) - 1) 0 = 1 - a := by
  have hder : HasDerivAt (fun x ↦ exp ((-a) * x) + exp ((-b) * x) - exp ((-(1 + b)) * x) - 1) _ 0 :=
    ((((hasDerivAt_id' _).const_mul (-a)).exp.fun_add ((hasDerivAt_id' _).const_mul (-b)).exp).fun_sub ((hasDerivAt_id' _).const_mul (-(1 + b))).exp).sub_const 1
  rw [hder.deriv]
  simp
  ring

end DevelopmentTimeOfAPhotoresistWith
